import Mathlib

/-!
# Crystal structure refinement on F and on F²: identities for one reflection

A crystal structure can be refined by least squares on amplitudes F or intensities F². Consider one reflection, with kinematic scattering, positive observed intensity and weights held fixed. Fo is the observed amplitude (the square root of the observed intensity), Fc the model amplitude and Ft the true amplitude. The weight in refinement on F² is w; the weight in refinement on F is chosen as 4·Fo²·w. The relative residual is u = (Fo − Fc)/Fo, so Fc = Fo·(1 − u). Derivatives are taken with respect to Fc. The standard uncertainty of the intensity is sg, and sg/Ft² is its relative uncertainty. The variable t is the deviation of an amplitude from Ft in units of sg/(2·Ft). Fo, Ft, w and sg are positive.
-/

open Real

namespace CrystalStructureRefinementOnFAnd

/-- For positive Fc, a reflection's term w·(Fo² − Fc²)² in the sum minimised on F² equals its term 4·Fo²·w·(Fo − Fc)² in the sum minimised on F, times (1 − u/2)², where u = (Fo − Fc)/Fo. -/
theorem weighted_squared_intensity_residual_factorises (Fo Fc w : ℝ) (hFo : 0 < Fo) (hFc : 0 < Fc) (hw : 0 < w) :
    w * (Fo ^ 2 - Fc ^ 2) ^ 2 = 4 * Fo ^ 2 * w * (Fo - Fc) ^ 2 * (1 - (Fo - Fc) / (2 * Fo)) ^ 2 := by
  field_simp
  ring

/-- At Fc = Fo·(1 − u) with u > 0, the weight w times the squared derivative of the model intensity Fc² equals the amplitude weight 4·Fo²·w times (1 − u)². -/
theorem weighted_squared_intensity_derivative_eq (Fo w u : ℝ) (hFo : 0 < Fo) (hw : 0 < w) (hu : 0 < u) :
    w * (deriv (fun Fc ↦ Fc ^ 2) (Fo * (1 - u))) ^ 2 = 4 * Fo ^ 2 * w * (1 - u) ^ 2 := by
  have hder : HasDerivAt (fun Fc ↦ Fc ^ 2) _ (Fo * (1 - u)) :=
    (hasDerivAt_id' _).fun_pow 2
  rw [hder.deriv]
  ring

/-- At Fc = Fo·(1 − u) with u > 0, minus half the derivative of w·(Fo² − Fc²)² with respect to Fc equals the amplitude weight 4·Fo²·w times Fo·(u − 3u²/2 + u³/2). -/
theorem intensity_term_derivative_cubic_in_relative_residual (Fo w u : ℝ) (hFo : 0 < Fo) (hw : 0 < w) (hu : 0 < u) :
    (-deriv (fun Fc ↦ w * (Fo ^ 2 - Fc ^ 2) ^ 2) (Fo * (1 - u))) / 2 = 4 * Fo ^ 2 * w * Fo * (u - 3 * u ^ 2 / 2 + u ^ 3 / 2) := by
  have hder : HasDerivAt (fun Fc ↦ w * (Fo ^ 2 - Fc ^ 2) ^ 2) _ (Fo * (1 - u)) :=
    ((((hasDerivAt_id' _).fun_pow 2).const_sub (Fo ^ 2)).fun_pow 2).const_mul w
  rw [hder.deriv]
  ring

/-- The intensity error Fo² − Ft² equals 2·Ft times the amplitude error Fo − Ft, plus the square of that amplitude error. -/
theorem intensity_error_in_terms_of_amplitude_error (Fo Ft : ℝ) (hFo : 0 < Fo) (hFt : 0 < Ft) :
    Fo ^ 2 - Ft ^ 2 = 2 * Ft * (Fo - Ft) + (Fo - Ft) ^ 2 := by
  ring

/-- For the amplitude Ft + t·sg/(2·Ft), the intensity error in units of sg equals t + ε·t²/4, where ε = sg/Ft² is the relative uncertainty of the intensity. -/
theorem standardised_intensity_error_quadratic_in_amplitude_deviation (Ft sg t : ℝ) (hFt : 0 < Ft) (hsg : 0 < sg) :
    ((Ft + sg * t / (2 * Ft)) ^ 2 - Ft ^ 2) / sg = t + sg / Ft ^ 2 * t ^ 2 / 4 := by
  field_simp
  ring

end CrystalStructureRefinementOnFAnd
